import Mathlib

/-!
# Particle concentration in a recirculating filtered bath

A well-mixed cleaning bath of constant volume Vv is pumped at volume flow Qq through a filter that retains the constant fraction Ef of incoming particles. The loop holds no volume. Particles enter the bath at the constant rate Gg. With t the time and ci the initial concentration, the particle concentration is

csol = Gg/(Ef·Qq) + (ci − Gg/(Ef·Qq))·exp(−Ef·Qq·t/Vv).

In an extended model, the filter also sheds Sh particles per unit time, and liquid with particle concentration cfeed is added at volume flow qq while bath liquid overflows at the same flow. Then Gall = Gg + Sh + qq·cfeed is the total particle source, Kall = Ef·Qq + qq is the effective removal flow, and the concentration is

cfed = Gall/Kall + (ci − Gall/Kall)·exp(−Kall·t/Vv).

The parameters are taken to be positive.
-/

open Real

namespace ParticleConcentrationInARecirculatingFiltered

/-- For t > 0, the concentration csol satisfies the particle balance: Vv times its time derivative equals the source Gg minus the net removal rate Ef·Qq·csol. -/
theorem concentration_satisfies_particle_balance (t Vv Qq Gg ci Ef csol : ℝ) (ht : 0 < t) (hVv : 0 < Vv) (hQq : 0 < Qq) (hGg : 0 < Gg)
    (hci : 0 < ci) (hEf : 0 < Ef)
    (ecsol : csol = Gg / (Ef * Qq) + (ci - Gg / (Ef * Qq)) * exp ((-Ef) * Qq * t / Vv)) :
    Vv * deriv (fun t ↦ Gg / (Ef * Qq) + (ci - Gg / (Ef * Qq)) * exp ((-Ef) * Qq * t / Vv)) t = Gg - Ef * Qq * csol := by
  subst ecsol
  have hder : HasDerivAt (fun t ↦ Gg / (Ef * Qq) + (ci - Gg / (Ef * Qq)) * exp ((-Ef) * Qq * t / Vv)) _ t :=
    ((((hasDerivAt_id' _).const_mul ((-Ef) * Qq)).div_const Vv).exp.const_mul (ci - Gg / (Ef * Qq))).const_add (Gg / (Ef * Qq))
  rw [hder.deriv]
  field_simp
  ring

/-- At t = 0, the formula for csol gives the initial concentration ci. -/
theorem concentration_starts_at_initial_value (Vv Qq Gg ci Ef : ℝ) (hVv : 0 < Vv) (hQq : 0 < Qq) (hGg : 0 < Gg) (hci : 0 < ci)
    (hEf : 0 < Ef) :
    Gg / (Ef * Qq) + (ci - Gg / (Ef * Qq)) * exp ((-Ef) * Qq * 0 / Vv) = ci := by
  norm_num

/-- For t > 0 and csol ≠ 0, minus the time derivative of ln csol equals the rate constant Ef·Qq/Vv times (1 − plateau/csol), where the plateau concentration is Gg/(Ef·Qq). -/
theorem logarithmic_decay_rate_of_concentration (t Vv Qq Gg ci Ef csol : ℝ) (ht : 0 < t) (hVv : 0 < Vv) (hQq : 0 < Qq) (hGg : 0 < Gg)
    (hci : 0 < ci) (hEf : 0 < Ef) (hne : csol ≠ 0)
    (ecsol : csol = Gg / (Ef * Qq) + (ci - Gg / (Ef * Qq)) * exp ((-Ef) * Qq * t / Vv)) :
    -deriv (fun t ↦ log (Gg / (Ef * Qq) + (ci - Gg / (Ef * Qq)) * exp ((-Ef) * Qq * t / Vv))) t = Ef * Qq / Vv * (1 - Gg / (Ef * Qq) / csol) := by
  subst ecsol
  have hder : HasDerivAt (fun t ↦ log (Gg / (Ef * Qq) + (ci - Gg / (Ef * Qq)) * exp ((-Ef) * Qq * t / Vv))) _ t :=
    (((((hasDerivAt_id' _).const_mul ((-Ef) * Qq)).div_const Vv).exp.const_mul (ci - Gg / (Ef * Qq))).const_add (Gg / (Ef * Qq))).log (by positivity)
  rw [hder.deriv]
  grind

/-- For t > 0, Vv times the time derivative of cfed equals the sources Gg + Sh + qq·cfeed, minus the rate Qq·cfed drawn by the pump, plus the rate (1 − Ef)·Qq·cfed returned through the filter, minus the overflow loss qq·cfed. -/
theorem concentration_with_feed_and_shedding_satisfies_balance (t Vv Qq Gg ci Sh qq cfeed Ef Gall Kall cfed : ℝ) (ht : 0 < t) (hVv : 0 < Vv)
    (hQq : 0 < Qq) (hGg : 0 < Gg) (hci : 0 < ci) (hSh : 0 < Sh) (hqq : 0 < qq)
    (hcfeed : 0 < cfeed) (hEf : 0 < Ef) (eGall : Gall = Gg + Sh + qq * cfeed)
    (eKall : Kall = Ef * Qq + qq)
    (ecfed : cfed = Gall / Kall + (ci - Gall / Kall) * exp ((-Kall) * t / Vv)) :
    Vv * deriv (fun t ↦ (Gg + Sh + qq * cfeed) / (Ef * Qq + qq) + (ci - (Gg + Sh + qq * cfeed) / (Ef * Qq + qq)) * exp ((-(Ef * Qq + qq)) * t / Vv)) t = Gg + Sh + qq * cfeed - Qq * cfed + (1 - Ef) * Qq * cfed - qq * cfed := by
  subst ecfed eKall eGall
  have hder : HasDerivAt (fun t ↦ (Gg + Sh + qq * cfeed) / (Ef * Qq + qq) + (ci - (Gg + Sh + qq * cfeed) / (Ef * Qq + qq)) * exp ((-(Ef * Qq + qq)) * t / Vv)) _ t :=
    ((((hasDerivAt_id' _).const_mul (-(Ef * Qq + qq))).div_const Vv).exp.const_mul (ci - (Gg + Sh + qq * cfeed) / (Ef * Qq + qq))).const_add ((Gg + Sh + qq * cfeed) / (Ef * Qq + qq))
  rw [hder.deriv]
  field_simp
  ring

end ParticleConcentrationInARecirculatingFiltered
